import Mathlib

/-!
# Anderson impurity at infinite degeneracy: two identities for the f removal spectrum

An Anderson impurity with f level ε_f, infinite repulsion and degeneracy N → ∞ is considered at zero temperature. DD is the band depth D; GG is Γ = NΔ/π, held fixed, with constant hybridisation Δ; dd is δ = ε_f − E₀, where E₀ is the ground-state energy relative to the filled Fermi sea with empty f level. Zsym is the probability Z = 1 − n_f of an empty f level, n_f being the f occupancy.

Taken as given are the ground-state normalisation Z = 1/(1 + ΓD/(δ(D + δ))) and the pole part Z²Γ/(δ + E)² of the f removal spectrum at binding energy E. The empty-f state has the continuum spectral density Γ/(h(u)² + π²Γ²), with h(u) = ε_f + u − Γ ln(u/(D − u)). Here u, with 0 < u < D, is the excitation energy above E₀ minus δ.
-/

open Real

namespace AndersonImpurityAtInfiniteDegeneracyTwo

/-- For positive δ, D and Γ, and Z ≠ 1 given by the ground-state normalisation, the coefficient Z²Γ of the pole part divided by the f occupancy 1 − Z equals Z(1 + δ/D)δ. -/
theorem pole_coefficient_divided_by_f_occupancy (dd DD GG Zsym : ℝ) (hdd : 0 < dd) (hDD : 0 < DD) (hGG : 0 < GG) (hne : 1 - Zsym ≠ 0)
    (eZsym : Zsym = 1 / (1 + GG * DD / (dd * (DD + dd)))) :
    Zsym ^ 2 * GG / (1 - Zsym) = Zsym * (1 + dd / DD) * dd := by
  subst eZsym
  field_simp
  ring

/-- For Γ > 0 and 0 < u < D, the derivative with respect to u of u − Γ ln(u/(D − u)), which is h(u) without the constant ε_f, equals 1 − ΓD/(u(D − u)). -/
theorem slope_of_h_in_continuum_density (DD GG u : ℝ) (hDD : 0 < DD) (hGG : 0 < GG) (hu : 0 < u) (hne : DD - u ≠ 0)
    (hne1 : u * (DD - u) ≠ 0) :
    deriv (fun u ↦ u - GG * log (u / (DD - u))) u = 1 - GG * DD / (u * (DD - u)) := by
  have hder : HasDerivAt (fun u ↦ u - GG * log (u / (DD - u))) _ u :=
    (hasDerivAt_id' _).fun_sub ((((hasDerivAt_id' _).fun_div ((hasDerivAt_id' _).const_sub DD) hne).log (by positivity)).const_mul GG)
  rw [hder.deriv]
  field_simp
  ring

end AndersonImpurityAtInfiniteDegeneracyTwo
